import Mathlib

/-!
# Peroxide supply and removal rate in tungsten polishing

A tungsten film is polished at steady state with hydrogen peroxide as sole oxidant. In the first theorem, q is the slurry volume flow and kk = k·V_L, where peroxide decays with first-order rate constant k in a plug-flow feed line of volume V_L; the fraction exp(−kk/q) reaches the pad.

In the other two, the slurry on the pad is well mixed, without line decay or side reactions, and the removal rate is assumed proportional to pressure times the peroxide concentration on the pad. Here et is the utilisation η, the fraction of supplied peroxide spent on the film at reference conditions. The peroxide balance then implies that multiplying flow by a and pressure by b multiplies the rate by 1/((1−η)/b + η/a). In the second theorem q is the flow factor a; in the third, the pressure factor b.
-/

open Real

namespace PeroxideSupplyAndRemovalRateIn

/-- For positive q and kk, the peroxide delivered to the pad per unit time, divided by its concentration at the line entrance, q·exp(−kk/q), has derivative (1 + kk/q)·exp(−kk/q) with respect to the flow q. -/
theorem deriv_peroxide_delivery_wrt_flow (q kk : ℝ) (hq : 0 < q) (hkk : 0 < kk) :
    deriv (fun q ↦ q * exp ((-kk) / q)) q = (1 + kk / q) * exp ((-kk) / q) := by
  have hder : HasDerivAt (fun q ↦ q * exp ((-kk) / q)) _ q :=
    (hasDerivAt_id' _).fun_mul ((hasDerivAt_const _ (-kk)).fun_div (hasDerivAt_id' _) (by positivity)).exp
  rw [hder.deriv]
  field_simp
  ring

/-- At fixed pressure and for positive utilisation et, the relative removal rate 1/(1 − et + et/q) has derivative et with respect to the flow factor q at the reference point q = 1. -/
theorem flow_sensitivity_eq_utilisation (et : ℝ) (het : 0 < et) (hne : 1 - et + et / 1 ≠ 0) :
    deriv (fun q ↦ 1 / (1 - et + et / q)) 1 = et := by
  have hder : HasDerivAt (fun q ↦ 1 / (1 - et + et / q)) _ 1 :=
    (hasDerivAt_const _ 1).fun_div (((hasDerivAt_const _ et).fun_div (hasDerivAt_id' _) (by positivity)).const_add (1 - et)) (by positivity)
  rw [hder.deriv]
  ring

/-- At fixed flow and for positive utilisation et, the relative removal rate 1/((1 − et)/q + et) has derivative 1 − et with respect to the pressure factor q at the reference point q = 1. -/
theorem pressure_sensitivity_eq_one_sub_utilisation (et : ℝ) (het : 0 < et) (hne : (1 - et) / 1 + et ≠ 0) :
    deriv (fun q ↦ 1 / ((1 - et) / q + et)) 1 = 1 - et := by
  have hder : HasDerivAt (fun q ↦ 1 / ((1 - et) / q + et)) _ 1 :=
    (hasDerivAt_const _ 1).fun_div (((hasDerivAt_const _ (1 - et)).fun_div (hasDerivAt_id' _) (by positivity)).add_const et) (by positivity)
  rw [hder.deriv]
  ring

end PeroxideSupplyAndRemovalRateIn
